import Mathlib

/-!
# Methyl Removal from Al₂O₃ by Water Vapour: Dose–Coverage Laws and Methane Yields

A flat Al₂O₃ surface carries Qs methyl groups per unit area. Water vapour, an ideal gas at constant temperature T and partial pressure Ps, removes them irreversibly, each reacting molecule releasing one methane. After time ts the fraction th is removed. A striking molecule reacts with probability bs·(1 − th), where bs is constant; a second law has (1 − th)² instead. Ms is √(2πmkT), with m the mass of a water molecule and k Boltzmann's constant.

Exposure is pressure times time. A single exposure and one twice as large, each on a fresh surface, release N1s and N2s methane molecules per unit area under the first law, R1 and R2 under the second. Xs is the fraction of methyl groups left by the single exposure under the first law. zs is the exposure divided by Qs·Ms/bs, in the yield formulas that of the single exposure.
-/

open Real

namespace MethylRemovalFromAlOBy

/-- The coverage th = 1 − exp(−bs·Ps·ts/(Qs·Ms)) satisfies the rate equation of the first law: methyl groups are removed at the rate Ps/Ms, the flux of water molecules, times the reaction probability bs·(1 − th). -/
theorem exponential_coverage_satisfies_rate_equation (Ps ts bs Qs Ms th : ℝ) (hPs : 0 < Ps) (hts : 0 < ts) (hbs : 0 < bs) (hQs : 0 < Qs)
    (hMs : 0 < Ms) (eth : th = 1 - exp ((-bs) * Ps * ts / (Qs * Ms))) :
    Qs * deriv (fun ts ↦ 1 - exp ((-bs) * Ps * ts / (Qs * Ms))) ts = Ps / Ms * bs * (1 - th) := by
  subst eth
  have hder : HasDerivAt (fun ts ↦ 1 - exp ((-bs) * Ps * ts / (Qs * Ms))) _ ts :=
    (((hasDerivAt_id' _).const_mul ((-bs) * Ps)).div_const (Qs * Ms)).exp.const_sub 1
  rw [hder.deriv]
  field_simp
  ring

/-- Under the first law, the extra methane released by the double exposure, divided by the yield of the single one, equals the fraction of methyl groups that the single exposure leaves. -/
theorem unreacted_fraction_from_two_yields (Qs Xs N1s N2s : ℝ) (hQs : 0 < Qs) (hXs : 0 < Xs) (hne : N1s ≠ 0)
    (eN1s : N1s = Qs * (1 - Xs)) (eN2s : N2s = Qs * (1 - Xs ^ 2)) :
    (N2s - N1s) / N1s = Xs := by
  subst eN2s eN1s
  grind

/-- Under the first law, the initial number of methyl groups per unit area is N1s²/(2·N1s − N2s), where N1s and N2s are the yields of the single and the double exposure. -/
theorem site_density_from_two_yields (Qs Xs N1s N2s : ℝ) (hQs : 0 < Qs) (hXs : 0 < Xs) (hne : 2 * N1s - N2s ≠ 0)
    (eN1s : N1s = Qs * (1 - Xs)) (eN2s : N2s = Qs * (1 - Xs ^ 2)) :
    N1s ^ 2 / (2 * N1s - N2s) = Qs := by
  subst eN2s eN1s
  grind

/-- The coverage zs/(1 + zs) satisfies the rate equation of the second law: its derivative with respect to the scaled exposure zs is the square of the fraction of methyl groups left. -/
theorem coverage_satisfies_squared_factor_rate_equation (zs : ℝ) (hzs : 0 < zs) :
    deriv (fun zs ↦ zs / (1 + zs)) zs = (1 - zs / (1 + zs)) ^ 2 := by
  have hder : HasDerivAt (fun zs ↦ zs / (1 + zs)) _ zs :=
    (hasDerivAt_id' _).fun_div ((hasDerivAt_id' _).const_add 1) (by positivity)
  rw [hder.deriv]
  field_simp
  ring

/-- Under the second law, the yields R1 and R2 of the single and the double exposure fix that of a triple exposure, which is 3/(4/R2 − 1/R1). -/
theorem triple_exposure_yield_under_squared_factor (Qs zs R1 R2 : ℝ) (hQs : 0 < Qs) (hzs : 0 < zs) (hne : 4 / R2 - 1 / R1 ≠ 0)
    (eR1 : R1 = Qs * zs / (1 + zs)) (eR2 : R2 = 2 * Qs * zs / (1 + 2 * zs)) :
    3 / (4 / R2 - 1 / R1) = 3 * Qs * zs / (1 + 3 * zs) := by
  subst eR2 eR1
  grind

/-- Under the second law, the yields R1 and R2 of the single and the double exposure give the product of the site density Qs and the scaled exposure zs as R1·R2/(2·(R2 − R1)). -/
theorem site_density_times_scaled_exposure_under_squared_factor (Qs zs R1 R2 : ℝ) (hQs : 0 < Qs) (hzs : 0 < zs) (hne : 2 * (R2 - R1) ≠ 0)
    (eR1 : R1 = Qs * zs / (1 + zs)) (eR2 : R2 = 2 * Qs * zs / (1 + 2 * zs)) :
    R1 * R2 / (2 * (R2 - R1)) = Qs * zs := by
  subst eR2 eR1
  field_simp
  ring

end MethylRemovalFromAlOBy
